import Mathlib

/-!
# Outer-sphere reorganisation energy of a trap in a polar oxide: algebraic steps

A trap in a linear, homogeneous polar oxide changes from charge state 1 to 2 while the slow polarisation stays frozen. At displacement D and slow polarisation P (one component, one point), the free-energy density is taken as (D − P)²/(2·e0·u) + P²/(2·e0·w), minimal at P = w·D/(u+w). Here e0 is the vacuum permittivity, u the high-frequency relative permittivity ε∞, w the slow susceptibility, u+w the static relative permittivity εₛ, and C = 1/u − 1/(u+w). The displacements of states 1 and 2 are x and y.

In the theorem on harmonic terms, x and y are instead these states' equilibrium slow polarisations, p is any slow polarisation, and g is the density's curvature κ in P. In the image-charge theorem, u and v are the relative permittivities of the oxide (frozen or relaxed) and of a half-space beyond a plane interface.
-/

open Real

namespace OuterSphereReorganisationEnergyOfA

/-- The equilibrium slow polarisation w·x/(u+w) at displacement x equals ε∞·C·x. -/
theorem equilibrium_slow_polarisation_eq (x u w : ℝ) (hu : 0 < u) (hw : 0 < w) :
    w * x / (u + w) = u * (1 / u - 1 / (u + w)) * x := by
  field_simp
  ring

/-- The curvature κ = (1/u + 1/w)/e0 of the free-energy density in the slow polarisation equals 1/(e0·ε∞²·C). -/
theorem free_energy_curvature_eq (u w e0 : ℝ) (hu : 0 < u) (hw : 0 < w) (he0 : 0 < e0)
    (hne : e0 * u ^ 2 * (1 / u - 1 / (u + w)) ≠ 0) :
    (1 / u + 1 / w) / e0 = 1 / (e0 * u ^ 2 * (1 / u - 1 / (u + w))) := by
  grind

/-- The free-energy density at the displacement y of state 2, with the slow polarisation frozen at the equilibrium value of state 1, equals the relaxed density y²/(2·e0·εₛ) plus the reorganisation energy density C·(y − x)²/(2·e0). -/
theorem frozen_density_eq_relaxed_plus_reorganisation (x y u w e0 : ℝ) (hu : 0 < u) (hw : 0 < w) (he0 : 0 < e0) :
    (y - w * x / (u + w)) ^ 2 / (2 * e0 * u) + (w * x / (u + w)) ^ 2 / (2 * e0 * w) = y ^ 2 / (2 * e0 * (u + w)) + (1 / u - 1 / (u + w)) * (y - x) ^ 2 / (2 * e0) := by
  field_simp
  ring

/-- The harmonic terms g·(p − y)²/2 of state 2 and g·(p − x)²/2 of state 1 are each measured from that state's own minimum free-energy density. The first minus the second equals the reorganisation energy density g·(y − x)²/2 minus the term g·(p − x)·(y − x), which is linear in p − x. -/
theorem harmonic_terms_difference_linear_in_polarisation (x y p g : ℝ) (hg : 0 < g) :
    g * (p - y) ^ 2 / 2 - g * (p - x) ^ 2 / 2 = g * (y - x) ^ 2 / 2 - g * (p - x) * (y - x) := by
  ring

/-- The image-charge strength k = (u − v)/(u + v) satisfies (1 + k)/u = (1 − k)/v, the matching condition at a plane interface between relative permittivities u and v. -/
theorem image_charge_satisfies_interface_condition (u v : ℝ) (hu : 0 < u) (hv : 0 < v) :
    (1 + (u - v) / (u + v)) / u = (1 - (u - v) / (u + v)) / v := by
  field_simp
  ring

end OuterSphereReorganisationEnergyOfA
